import Mathlib

/-!
# Pressure dependence of the critical v/G ratio for point defects in a growing crystal

A crystal grows at rate v. Vacancies and interstitials diffuse (constant diffusivities DV, DI) and recombine, keeping their concentration product at equilibrium. At distance z from the interface, inverse temperature is 1/T+G·z/T² (T melting temperature, G gradient). kk is Boltzmann's constant, P pressure, En mean formation energy, WV, WI formation volumes (here positive), and a, b the interface equilibrium vacancy and interstitial concentrations at P=0.

Criticality means the vacancy-minus-interstitial flux fl vanishes with bounded concentrations. Trial concentrations are pp·exp(±ss), with pp=exp(−L·z), ss=s0+s1·z. CV, CI are the critical profiles, lam their decay constant and vc the critical rate, all at P=0; mm=DV·a+DI·b, qq=a(vc+lam·DV).

kapW is −∂²/∂z∂P of half the logarithm of the concentration product; sigW is ∂/∂P of half the logarithm of the interface vacancy-to-interstitial ratio. res is the expression for d ln(vc/G)/dP at P=0, and KK its coefficient of (WV−WI)/(kk·T).
-/

open Real

namespace PressureDependenceOfTheCriticalV

/-- At pressure P, half the z-derivative of the logarithm of the equilibrium concentration product equals −(En + P(WV + WI)/2)·G/(kk·T²). -/
theorem half_log_equilibrium_product_slope (a b WV WI En kk T G z P : ℝ) (ha : 0 < a) (hb : 0 < b) (hWV : 0 < WV) (hWI : 0 < WI)
    (hEn : 0 < En) (hkk : 0 < kk) (hT : 0 < T) (hG : 0 < G) (hz : 0 < z) :
    deriv (fun z ↦ log (a * b) - 2 * En / kk * (1 / T + G * z / T ^ 2 - 1 / T) - P * (WV + WI) * (1 / T + G * z / T ^ 2) / kk) z / 2 = (-(En + P * (WV + WI) / 2)) * G / (kk * T ^ 2) := by
  have hder : HasDerivAt (fun z ↦ log (a * b) - 2 * En / kk * (1 / T + G * z / T ^ 2 - 1 / T) - P * (WV + WI) * (1 / T + G * z / T ^ 2) / kk) _ z :=
    (((((((hasDerivAt_id' _).const_mul G).div_const (T ^ 2)).const_add (1 / T)).sub_const (1 / T)).const_mul (2 * En / kk)).const_sub (log (a * b))).fun_sub ((((((hasDerivAt_id' _).const_mul G).div_const (T ^ 2)).const_add (1 / T)).const_mul (P * (WV + WI))).div_const kk)
  rw [hder.deriv]
  ring

/-- For vacancy and interstitial concentrations pp·exp(ss) and pp·exp(−ss), with ss linear in z of slope s1, the flux difference divided by pp equals (v + L·DV)·exp(ss) − (v + L·DI)·exp(−ss) − (DV·exp(ss) + DI·exp(−ss))·s1. -/
theorem flux_difference_for_linear_exponent (DV DI z v L s0 s1 pp ss fl : ℝ) (hDV : 0 < DV) (hDI : 0 < DI) (hz : 0 < z) (hv : 0 < v)
    (hL : 0 < L) (epp : pp = exp ((-L) * z)) (ess : ss = s0 + s1 * z)
    (efl : fl = v * pp * (exp ss - exp (-ss)) - DV * deriv (fun z ↦ exp ((-L) * z) * exp (s0 + s1 * z)) z + DI * deriv (fun z ↦ exp ((-L) * z) * exp (-(s0 + s1 * z))) z) :
    fl / pp = (v + L * DV) * exp ss - (v + L * DI) * exp (-ss) - (DV * exp ss + DI * exp (-ss)) * s1 := by
  subst efl ess epp
  have hder1 : HasDerivAt (fun z ↦ exp ((-L) * z) * exp (s0 + s1 * z)) _ z :=
    ((hasDerivAt_id' _).const_mul (-L)).exp.fun_mul (((hasDerivAt_id' _).const_mul s1).const_add s0).exp
  have hder2 : HasDerivAt (fun z ↦ exp ((-L) * z) * exp (-(s0 + s1 * z))) _ z :=
    ((hasDerivAt_id' _).const_mul (-L)).exp.fun_mul (((hasDerivAt_id' _).const_mul s1).const_add s0).fun_neg.exp
  rw [hder1.deriv, hder2.deriv]
  field_simp
  ring

/-- The profiles CV = a·exp(−lam·z) and CI = b·exp(−lam·z), with lam = En·G/(kk·T²), carry equal vacancy and interstitial fluxes at the growth rate vc = lam·(DI·b − DV·a)/(a − b). -/
theorem exponential_profiles_have_zero_flux_difference (a b DV DI En kk T G z lam CI CV vc : ℝ) (ha : 0 < a) (hb : 0 < b) (hDV : 0 < DV)
    (hDI : 0 < DI) (hEn : 0 < En) (hkk : 0 < kk) (hT : 0 < T) (hG : 0 < G) (hz : 0 < z)
    (hne : a - b ≠ 0) (elam : lam = En * G / (kk * T ^ 2)) (eCI : CI = b * exp ((-lam) * z))
    (eCV : CV = a * exp ((-lam) * z)) (evc : vc = lam * (DI * b - DV * a) / (a - b)) :
    vc * (CV - CI) = DV * deriv (fun z ↦ a * exp ((-(En * G / (kk * T ^ 2))) * z)) z - DI * deriv (fun z ↦ b * exp ((-(En * G / (kk * T ^ 2))) * z)) z := by
  subst evc eCV eCI elam
  have hder1 : HasDerivAt (fun z ↦ a * exp ((-(En * G / (kk * T ^ 2))) * z)) _ z :=
    ((hasDerivAt_id' _).const_mul (-(En * G / (kk * T ^ 2)))).exp.const_mul a
  have hder2 : HasDerivAt (fun z ↦ b * exp ((-(En * G / (kk * T ^ 2))) * z)) _ z :=
    ((hasDerivAt_id' _).const_mul (-(En * G / (kk * T ^ 2)))).exp.const_mul b
  rw [hder1.deriv, hder2.deriv]
  field_simp
  ring

/-- The exponent 2·qq/mm of the linearised flux balance, minus the decay constant lam, equals vc·(a + b)/mm. -/
theorem perturbation_exponent_minus_decay_constant (a b DV DI En kk T G lam mm vc qq : ℝ) (ha : 0 < a) (hb : 0 < b) (hDV : 0 < DV)
    (hDI : 0 < DI) (hEn : 0 < En) (hkk : 0 < kk) (hT : 0 < T) (hG : 0 < G) (hne : a - b ≠ 0)
    (elam : lam = En * G / (kk * T ^ 2)) (emm : mm = DV * a + DI * b)
    (evc : vc = lam * (DI * b - DV * a) / (a - b)) (eqq : qq = a * (vc + lam * DV)) :
    2 * qq / mm - lam = vc * (a + b) / mm := by
  subst eqq evc emm elam
  field_simp
  ring

/-- The perturbative expression for the relative change of the critical growth rate per unit pressure, (kapW·(DI·b − DV·a) − 2·qq·sigW)/(vc·(a − b)), equals res = (WV + WI)/(2·En) + [(DV·a·WV − DI·b·WI)/(DI·b − DV·a) + (a·WV − b·WI)/(a − b)]/(kk·T). -/
theorem perturbative_rate_change_eq_pressure_coefficient (a b DV DI WV WI En kk T G kapW lam vc qq res sigW : ℝ) (ha : 0 < a) (hb : 0 < b)
    (hDV : 0 < DV) (hDI : 0 < DI) (hWV : 0 < WV) (hWI : 0 < WI) (hEn : 0 < En) (hkk : 0 < kk)
    (hT : 0 < T) (hG : 0 < G) (hne : a - b ≠ 0) (hne1 : DI * b - DV * a ≠ 0)
    (hne2 : vc * (a - b) ≠ 0) (ekapW : kapW = (WV + WI) * G / (2 * kk * T ^ 2))
    (elam : lam = En * G / (kk * T ^ 2)) (evc : vc = lam * (DI * b - DV * a) / (a - b))
    (eqq : qq = a * (vc + lam * DV))
    (eres : res = (WV + WI) / (2 * En) + ((DV * a * WV - DI * b * WI) / (DI * b - DV * a) + (a * WV - b * WI) / (a - b)) / (kk * T))
    (esigW : sigW = (-(WV - WI)) / (2 * kk * T)) :
    (kapW * (DI * b - DV * a) - 2 * qq * sigW) / (vc * (a - b)) = res := by
  subst esigW eres eqq evc elam ekapW
  field_simp
  ring

/-- The expression res equals (WV + WI)/(2·En) + KK·(WV − WI)/(kk·T), where KK = a·b·(DI − DV)/((DI·b − DV·a)(a − b)). -/
theorem pressure_coefficient_in_volume_sum_and_difference (a b DV DI WV WI En kk T KK res : ℝ) (ha : 0 < a) (hb : 0 < b) (hDV : 0 < DV)
    (hDI : 0 < DI) (hWV : 0 < WV) (hWI : 0 < WI) (hEn : 0 < En) (hkk : 0 < kk) (hT : 0 < T)
    (hne : (DI * b - DV * a) * (a - b) ≠ 0) (hne1 : DI * b - DV * a ≠ 0) (hne2 : a - b ≠ 0)
    (eKK : KK = a * b * (DI - DV) / ((DI * b - DV * a) * (a - b)))
    (eres : res = (WV + WI) / (2 * En) + ((DV * a * WV - DI * b * WI) / (DI * b - DV * a) + (a * WV - b * WI) / (a - b)) / (kk * T)) :
    res = (WV + WI) / (2 * En) + KK * (WV - WI) / (kk * T) := by
  subst eres eKK
  field_simp
  ring

end PressureDependenceOfTheCriticalV
